import Mathlib

/-!
# Bond energy from a gas-filled void under a thinned wafer

A thin elastic wafer (flexural rigidity Dp), clamped to a rigid carrier around a circular void of radius a, traps a fixed amount of isothermal ideal gas. Net load q (gas minus chamber pressure) gives centre height hcen, volume Cc·q = πa²·hcen/3 and energy release rate G = 3q·volume/(2πa²). In vacuum the void rests where G equals the bond energy Ws = pv·u0/2, with height u0 and gas pressure pv; wherever u0 appears, a is this vacuum radius. Under chamber pressure s·pv the height is x·u0; the rim stays fixed or, alternatively, retreats reversibly. Height u1 is read at chamber pressure Pe. Ns is the molecule number, Th is Boltzmann's constant times temperature, and Th0 = Ns·Th. With a fixed rim, bs is minus the logarithmic sensitivity of inferred Ws to u0; equal independent height errors σ contribute f·σ/u0 to its relative uncertainty.
-/

open Real

namespace BondEnergyFromAGasFilled

/-- For the clamped plate, the energy release rate 3qV/(2πa²), with void volume V = Cc·q, equals half the product of the net load and the centre height. -/
theorem energy_release_rate_eq_half_load_times_height (a q Dp Cc hcen : ℝ) (ha : 0 < a) (hq : 0 < q) (hDp : 0 < Dp)
    (eCc : Cc = π * a ^ 6 / (192 * Dp)) (ehcen : hcen = q * a ^ 4 / (64 * Dp)) :
    3 * q * (Cc * q) / (2 * π * a ^ 2) = q * hcen / 2 := by
  subst ehcen eCc
  field_simp
  ring

/-- With the rim fixed at the vacuum radius and the centre height at x·u0, the gas pressure minus the net load on the plate, which is the chamber pressure, equals pv·(1 − x²)/x. -/
theorem fixed_rim_chamber_pressure (a Dp u0 x pv Th0 : ℝ) (ha : 0 < a) (hDp : 0 < Dp) (hu0 : 0 < u0) (hx : 0 < x)
    (epv : pv = 64 * Dp * u0 / a ^ 4) (eTh0 : Th0 = pv * π * a ^ 2 * u0 / 3) :
    Th0 / (π * a ^ 2 * x * u0 / 3) - 64 * Dp * x * u0 / a ^ 4 = pv * (1 - x ^ 2) / x := by
  subst eTh0 epv
  field_simp

/-- For a fixed-rim reading u1 = x·u0 at chamber pressure Pe = pv·(1 − x²)/x, with x ≠ 1, the expression Pe·u0²·u1/(2(u0² − u1²)) equals the bond energy pv·u0/2. -/
theorem two_height_formula_recovers_bond_energy (a Dp u0 x pv : ℝ) (ha : 0 < a) (hDp : 0 < Dp) (hu0 : 0 < u0) (hx : 0 < x)
    (hne : 2 * (u0 ^ 2 - (x * u0) ^ 2) ≠ 0) (epv : pv = 64 * Dp * u0 / a ^ 4) :
    pv * (1 - x ^ 2) / x * u0 ^ 2 * (x * u0) / (2 * (u0 ^ 2 - (x * u0) ^ 2)) = pv * u0 / 2 := by
  subst epv
  grind

/-- The logarithmic derivative of the inferred molecule number with respect to the vacuum radius is 2, with the temperature, the chamber pressure and both heights held fixed. -/
theorem molecule_number_log_sensitivity_to_radius_eq_two (a Th Pe u0 u1 Ws Ns : ℝ) (ha : 0 < a) (hTh : 0 < Th) (hPe : 0 < Pe) (hu0 : 0 < u0)
    (hu1 : 0 < u1) (hne : 2 * (u0 ^ 2 - u1 ^ 2) ≠ 0) (hne1 : Ns ≠ 0)
    (eWs : Ws = Pe * u0 ^ 2 * u1 / (2 * (u0 ^ 2 - u1 ^ 2)))
    (eNs : Ns = 2 * π * a ^ 2 * Ws / (3 * Th)) :
    a * deriv (fun a ↦ 2 * π * a ^ 2 * (Pe * u0 ^ 2 * u1 / (2 * (u0 ^ 2 - u1 ^ 2))) / (3 * Th)) a / Ns = 2 := by
  subst eNs eWs
  have hder : HasDerivAt (fun a ↦ 2 * π * a ^ 2 * (Pe * u0 ^ 2 * u1 / (2 * (u0 ^ 2 - u1 ^ 2))) / (3 * Th)) _ a :=
    ((((hasDerivAt_id' _).fun_pow 2).const_mul (2 * π)).mul_const (Pe * u0 ^ 2 * u1 / (2 * (u0 ^ 2 - u1 ^ 2)))).div_const (3 * Th)
  rw [hder.deriv]
  grind

/-- The logarithmic derivative of the inferred molecule number with respect to the thermal energy Th is −1, with the radius, the chamber pressure and both heights held fixed. -/
theorem molecule_number_log_sensitivity_to_temperature_eq_neg_one (a Th Pe u0 u1 Ws Ns : ℝ) (ha : 0 < a) (hTh : 0 < Th) (hPe : 0 < Pe) (hu0 : 0 < u0)
    (hu1 : 0 < u1) (hne : 2 * (u0 ^ 2 - u1 ^ 2) ≠ 0) (hne1 : Ns ≠ 0)
    (eWs : Ws = Pe * u0 ^ 2 * u1 / (2 * (u0 ^ 2 - u1 ^ 2)))
    (eNs : Ns = 2 * π * a ^ 2 * Ws / (3 * Th)) :
    Th * deriv (fun Th ↦ 2 * π * a ^ 2 * (Pe * u0 ^ 2 * u1 / (2 * (u0 ^ 2 - u1 ^ 2))) / (3 * Th)) Th / Ns = -1 := by
  subst eNs eWs
  have hder : HasDerivAt (fun Th ↦ 2 * π * a ^ 2 * (Pe * u0 ^ 2 * u1 / (2 * (u0 ^ 2 - u1 ^ 2))) / (3 * Th)) _ Th :=
    (hasDerivAt_const _ (2 * π * a ^ 2 * (Pe * u0 ^ 2 * u1 / (2 * (u0 ^ 2 - u1 ^ 2))))).fun_div ((hasDerivAt_id' _).const_mul 3) (by positivity)
  rw [hder.deriv]
  grind

/-- With bs = 2x²/(1 − x²) and y = x², the squared height-error factor of the bond energy, f² = bs² + (1 + bs)²/x², equals (4y³ + (1 + y)²)/(y(1 − y)²). -/
theorem height_error_factor_squared_closed_form (x bs : ℝ) (hx : 0 < x) (hne : 1 - x ^ 2 ≠ 0) (hne1 : x ^ 2 * (1 - x ^ 2) ^ 2 ≠ 0)
    (ebs : bs = 2 * x ^ 2 / (1 - x ^ 2)) :
    (4 * (x ^ 2) ^ 3 + (1 + x ^ 2) ^ 2) / (x ^ 2 * (1 - x ^ 2) ^ 2) = bs ^ 2 + (1 + bs) ^ 2 / x ^ 2 := by
  subst ebs
  field_simp
  ring

/-- If the centre height and the squared radius are both x times their vacuum values, the energy release rate, half the net load times the height, keeps its vacuum value pv·u0/2. -/
theorem energy_release_rate_constant_when_height_scales_as_radius_squared (a Dp u0 x pv : ℝ) (ha : 0 < a) (hDp : 0 < Dp) (hu0 : 0 < u0) (hx : 0 < x)
    (epv : pv = 64 * Dp * u0 / a ^ 4) :
    64 * Dp * x * u0 / (a ^ 2 * x) ^ 2 * (x * u0) / 2 = pv * u0 / 2 := by
  subst epv
  field_simp

/-- For a reversible rim, with squared radius x·a² and centre height x·u0, the gas pressure minus the net load on the plate, which is the chamber pressure, equals pv·(1 − x)/x². -/
theorem reversible_rim_chamber_pressure (a Dp u0 x pv Th0 : ℝ) (ha : 0 < a) (hDp : 0 < Dp) (hu0 : 0 < u0) (hx : 0 < x)
    (epv : pv = 64 * Dp * u0 / a ^ 4) (eTh0 : Th0 = pv * π * a ^ 2 * u0 / 3) :
    Th0 / (π * a ^ 2 * x * (x * u0) / 3) - 64 * Dp * x * u0 / (a ^ 2 * x) ^ 2 = pv * (1 - x) / x ^ 2 := by
  subst eTh0 epv
  field_simp

/-- For a positive ratio s of chamber pressure to the gas pressure in vacuum, the height ratio x = 2/(1 + √(1 + 4s)) satisfies the reversible-rim law (1 − x)/x² = s. -/
theorem height_ratio_solves_reversible_rim_law (s : ℝ) (hs : 0 < s) :
    (1 - 2 / (1 + √(1 + 4 * s))) / (2 / (1 + √(1 + 4 * s))) ^ 2 = s := by
  grind

end BondEnergyFromAGasFilled
